import Mathlib

/-!
# Self-consistent Coulomb gap: gap width, dimensionless kernel and low-energy coefficients

Localised electrons at zero temperature occupy random sites in d = 2 or 3 dimensions and repel with energy Ks/r, where Ks = e²/(4πε) and ε is the permittivity. Without interaction, the density of states is a constant gs. Assuming independent partner sites and a weight ½ for each pair violating ground-state stability, the density of states obeys

g(E) = gs·exp[−½ ∫₀^∞ g(E′) V(E+E′) dE′].

Energies are measured from the Fermi level, and g is assumed even. V(w), the volume where the repulsion exceeds w, is π(Ks/w)² for d = 2 and (4π/3)(Ks/w)³ for d = 3. The gap width Δ is defined as Dl2 = πKs²gs/2 or Dl3 = √(πKs³gs/3), respectively. The reduced energies are x = E/Δ and y = E′/Δ. The low-energy form g ≃ gs(E/Δ)^(d−1) is taken as given here. All variables are positive.
-/

open Real

namespace SelfConsistentCoulombGapGapWidth

/-- In two dimensions, the logarithmic derivative of the gap width Dl2 with respect to the bare density of states gs, at fixed Ks, is 1. -/
theorem gap_width_log_derivative_in_bare_density_2d (Ks gs Dl2 : ℝ) (hKs : 0 < Ks) (hgs : 0 < gs) (eDl2 : Dl2 = π * Ks ^ 2 * gs / 2) :
    gs * deriv (fun gs ↦ π * Ks ^ 2 * gs / 2) gs / Dl2 = 1 := by
  subst eDl2
  have hder : HasDerivAt (fun gs ↦ π * Ks ^ 2 * gs / 2) _ gs :=
    ((hasDerivAt_id' _).const_mul (π * Ks ^ 2)).div_const 2
  rw [hder.deriv]
  field_simp

/-- In three dimensions, the logarithmic derivative of the gap width Dl3 with respect to the bare density of states gs, at fixed Ks, is 1/2. -/
theorem gap_width_log_derivative_in_bare_density_3d (Ks gs Dl3 : ℝ) (hKs : 0 < Ks) (hgs : 0 < gs) (eDl3 : Dl3 = √(π * Ks ^ 3 * gs / 3)) :
    gs * deriv (fun gs ↦ √(π * Ks ^ 3 * gs / 3)) gs / Dl3 = 1 / 2 := by
  subst eDl3
  have hder : HasDerivAt (fun gs ↦ √(π * Ks ^ 3 * gs / 3)) _ gs :=
    (((hasDerivAt_id' _).const_mul (π * Ks ^ 3)).div_const 3).sqrt (by positivity)
  rw [hder.deriv]
  field_simp
  rw [Real.sq_sqrt (by positivity)]
  ring

/-- In two dimensions, with energies in units of Dl2, the kernel ½·gs·Dl2·V(Dl2·(x+y)) of the self-consistent equation equals 1/(x+y)², independent of gs and Ks. -/
theorem reduced_kernel_parameter_free_2d (x y Ks gs Dl2 : ℝ) (hx : 0 < x) (hy : 0 < y) (hKs : 0 < Ks) (hgs : 0 < gs)
    (eDl2 : Dl2 = π * Ks ^ 2 * gs / 2) :
    1 / 2 * gs * Dl2 * π * Ks ^ 2 / (Dl2 * (x + y)) ^ 2 = 1 / (x + y) ^ 2 := by
  subst eDl2
  field_simp

/-- In three dimensions, with energies in units of Dl3, the kernel ½·gs·Dl3·V(Dl3·(x+y)) of the self-consistent equation equals 2/(x+y)³, independent of gs and Ks. -/
theorem reduced_kernel_parameter_free_3d (x y Ks gs Dl3 : ℝ) (hx : 0 < x) (hy : 0 < y) (hKs : 0 < Ks) (hgs : 0 < gs)
    (eDl3 : Dl3 = √(π * Ks ^ 3 * gs / 3)) :
    1 / 2 * gs * Dl3 * (4 * π / 3) * Ks ^ 3 / (Dl3 * (x + y)) ^ 3 = 2 / (x + y) ^ 3 := by
  subst eDl3
  field_simp
  rw [Real.sq_sqrt (by positivity)]
  ring

/-- In two dimensions, the coefficient gs/Dl2 of E in the low-energy form of the density of states equals 2/(πKs²), independent of the bare density gs. -/
theorem linear_gap_coefficient_independent_of_bare_density_2d (Ks gs Dl2 : ℝ) (hKs : 0 < Ks) (hgs : 0 < gs) (eDl2 : Dl2 = π * Ks ^ 2 * gs / 2) :
    gs / Dl2 = 2 / (π * Ks ^ 2) := by
  subst eDl2
  field_simp

/-- In three dimensions, the coefficient gs/Dl3² of E² in the low-energy form of the density of states equals 3/(πKs³), independent of the bare density gs. -/
theorem quadratic_gap_coefficient_independent_of_bare_density_3d (Ks gs Dl3 : ℝ) (hKs : 0 < Ks) (hgs : 0 < gs) (eDl3 : Dl3 = √(π * Ks ^ 3 * gs / 3)) :
    gs / Dl3 ^ 2 = 3 / (π * Ks ^ 3) := by
  subst eDl3
  field_simp
  rw [Real.sq_sqrt (by positivity)]
  ring

end SelfConsistentCoulombGapGapWidth
